import Mathlib

/-!
# Sharing a readout among photodiodes in an image sensor

In a silicon image sensor, n photodiodes share one floating diffusion and one set of readout transistors. Each pixel has area a, the readout set has area b, and all the remaining area collects light, so the light area per pixel is a − b/n. The node capacitance is Cc + n·Cs, where Cc is the common part and Cs is what each photodiode adds. With complete charge transfer, and with readout noise voltage and photoelectrons per unit light area independent of n, the signal-to-noise ratio under readout noise alone is proportional to (a − b/n)/(Cc + n·Cs). A second group size is m. The ratios are bt = b/a and kp = Cc/Cs, and nopt is the value of n, treated as continuous, that maximizes this signal-to-noise ratio.
-/

open Real

namespace SharingAReadoutAmongPhotodiodesIn

/-- The derivative with respect to n of the light area per pixel divided by the node capacitance is (b·Cc + 2·b·Cs·n − a·Cs·n²) / (n²·(Cc + n·Cs)²). -/
theorem deriv_light_area_per_capacitance_wrt_group_size (a b Cc Cs n : ℝ) (ha : 0 < a) (hb : 0 < b) (hCc : 0 < Cc) (hCs : 0 < Cs) (hn : 0 < n) :
    deriv (fun n ↦ (a - b / n) / (Cc + n * Cs)) n = (b * Cc + 2 * b * Cs * n - a * Cs * n ^ 2) / (n ^ 2 * (Cc + n * Cs) ^ 2) := by
  have hder : HasDerivAt (fun n ↦ (a - b / n) / (Cc + n * Cs)) _ n :=
    (((hasDerivAt_const _ b).fun_div (hasDerivAt_id' _) (by positivity)).const_sub a).fun_div (((hasDerivAt_id' _).mul_const Cs).const_add Cc) (by positivity)
  rw [hder.deriv]
  field_simp
  ring

/-- The light area per pixel divided by the node capacitance, in units of a/Cs, differs between group sizes m and n (value at m minus value at n) by (m − n)·(bt·(kp + m + n) − m·n) / (m·n·(kp + m)·(kp + n)). -/
theorem light_area_per_capacitance_difference_between_group_sizes (n m bt kp : ℝ) (hn : 0 < n) (hm : 0 < m) (hbt : 0 < bt) (hkp : 0 < kp) :
    (1 - bt / m) / (kp + m) - (1 - bt / n) / (kp + n) = (m - n) * (bt * (kp + m + n) - m * n) / (m * n * (kp + m) * (kp + n)) := by
  field_simp
  ring

/-- For nopt = bt + √(bt² + bt·kp), the elasticity (kp/nopt)·∂nopt/∂kp at fixed bt equals (nopt − 2·bt) / (2·(nopt − bt)). -/
theorem elasticity_of_optimal_group_size_wrt_capacitance_ratio (bt kp nopt : ℝ) (hbt : 0 < bt) (hkp : 0 < kp) (hne : 2 * (nopt - bt) ≠ 0)
    (enopt : nopt = bt + √(bt ^ 2 + bt * kp)) :
    kp * deriv (fun kp ↦ bt + √(bt ^ 2 + bt * kp)) kp / nopt = (nopt - 2 * bt) / (2 * (nopt - bt)) := by
  subst enopt
  have hder : HasDerivAt (fun kp ↦ bt + √(bt ^ 2 + bt * kp)) _ kp :=
    ((((hasDerivAt_id' _).const_mul bt).const_add (bt ^ 2)).sqrt (by positivity)).const_add bt
  rw [hder.deriv]
  grind

end SharingAReadoutAmongPhotodiodesIn
